import Mathlib

/-!
# Temperature dependence of a metal chloride vapour over its solid

Pure solid MCl₃ is in equilibrium with an ideal gas of monomer MCl₃, dimer M₂Cl₆ and inert nitrogen. The variable u is the inverse temperature 1/T, and r is the gas constant. The saturation partial pressures are q1 = A·exp(−h1·u/r) for the monomer and q2 = B·exp(−h2·u/r) for the dimer, with constant positive prefactors A and B. The sublimation enthalpies h1 and h2 are taken as positive and independent of temperature. Each is counted per mole of the vapour species formed, so h2 belongs to two moles of solid MCl₃. P0 is the fixed total pressure, which leaves P0 − q1 − q2 as the partial pressure of nitrogen.
-/

open Real

namespace TemperatureDependenceOfAMetalChloride

/-- The slope of ln(q1 + q2) against 1/T is minus the mean sublimation enthalpy divided by the gas constant. The mean weights monomer and dimer by their shares of the vapour molecules. -/
theorem deriv_log_total_vapour_pressure (u h1 h2 A B r q1 q2 : ℝ) (hu : 0 < u) (hh1 : 0 < h1) (hh2 : 0 < h2) (hA : 0 < A)
    (hB : 0 < B) (hr : 0 < r) (eq1 : q1 = A * exp ((-h1) * u / r))
    (eq2 : q2 = B * exp ((-h2) * u / r)) :
    deriv (fun u ↦ log (A * exp ((-h1) * u / r) + B * exp ((-h2) * u / r))) u = (-(q1 * h1 + q2 * h2)) / ((q1 + q2) * r) := by
  subst eq2 eq1
  have hder : HasDerivAt (fun u ↦ log (A * exp ((-h1) * u / r) + B * exp ((-h2) * u / r))) _ u :=
    (((((hasDerivAt_id' _).const_mul (-h1)).div_const r).exp.const_mul A).fun_add ((((hasDerivAt_id' _).const_mul (-h2)).div_const r).exp.const_mul B)).log (by positivity)
  rw [hder.deriv]
  field_simp
  ring

/-- The slope of ln(q1 + 2·q2), where the dimer counts twice for its two metal atoms, against 1/T is minus a mean of h1 and h2 divided by the gas constant. The mean weights monomer and dimer by their shares of the metal atoms in the vapour. -/
theorem deriv_log_metal_capacity (u h1 h2 A B r q1 q2 : ℝ) (hu : 0 < u) (hh1 : 0 < h1) (hh2 : 0 < h2) (hA : 0 < A)
    (hB : 0 < B) (hr : 0 < r) (eq1 : q1 = A * exp ((-h1) * u / r))
    (eq2 : q2 = B * exp ((-h2) * u / r)) :
    deriv (fun u ↦ log (A * exp ((-h1) * u / r) + 2 * (B * exp ((-h2) * u / r)))) u = (-(q1 * h1 + 2 * q2 * h2)) / ((q1 + 2 * q2) * r) := by
  subst eq2 eq1
  have hder : HasDerivAt (fun u ↦ log (A * exp ((-h1) * u / r) + 2 * (B * exp ((-h2) * u / r)))) _ u :=
    (((((hasDerivAt_id' _).const_mul (-h1)).div_const r).exp.const_mul A).fun_add (((((hasDerivAt_id' _).const_mul (-h2)).div_const r).exp.const_mul B).const_mul 2)).log (by positivity)
  rw [hder.deriv]
  field_simp
  ring

/-- The derivative of the monomer's mole fraction in the vapour, nitrogen left out, with respect to 1/T is minus the product of the monomer and dimer mole fractions times (h1 − h2)/r. -/
theorem deriv_monomer_mole_fraction (u h1 h2 A B r q1 q2 : ℝ) (hu : 0 < u) (hh1 : 0 < h1) (hh2 : 0 < h2) (hA : 0 < A)
    (hB : 0 < B) (hr : 0 < r) (eq1 : q1 = A * exp ((-h1) * u / r))
    (eq2 : q2 = B * exp ((-h2) * u / r)) :
    deriv (fun u ↦ A * exp ((-h1) * u / r) / (A * exp ((-h1) * u / r) + B * exp ((-h2) * u / r))) u = (-q1) * q2 / (q1 + q2) ^ 2 * (h1 - h2) / r := by
  subst eq2 eq1
  have hder : HasDerivAt (fun u ↦ A * exp ((-h1) * u / r) / (A * exp ((-h1) * u / r) + B * exp ((-h2) * u / r))) _ u :=
    ((((hasDerivAt_id' _).const_mul (-h1)).div_const r).exp.const_mul A).fun_div (((((hasDerivAt_id' _).const_mul (-h1)).div_const r).exp.const_mul A).fun_add ((((hasDerivAt_id' _).const_mul (-h2)).div_const r).exp.const_mul B)) (by positivity)
  rw [hder.deriv]
  ring

/-- At fixed total pressure, the logarithm of the amount of metal per mole of nitrogen, written as ln(q1 + 2·q2) − ln(P0 − q1 − q2), has a slope against 1/T of −1/r times a sum of two terms. These are the mean sublimation enthalpy weighted by metal atoms, and q1·h1 + q2·h2 divided by the nitrogen pressure. -/
theorem deriv_log_metal_per_nitrogen (u h1 h2 A B r P0 q1 q2 : ℝ) (hu : 0 < u) (hh1 : 0 < h1) (hh2 : 0 < h2) (hA : 0 < A)
    (hB : 0 < B) (hr : 0 < r) (hP0 : 0 < P0) (hne : P0 - q1 - q2 ≠ 0)
    (eq1 : q1 = A * exp ((-h1) * u / r)) (eq2 : q2 = B * exp ((-h2) * u / r)) :
    deriv (fun u ↦ log (A * exp ((-h1) * u / r) + 2 * (B * exp ((-h2) * u / r))) - log (P0 - A * exp ((-h1) * u / r) - B * exp ((-h2) * u / r))) u = (-((q1 * h1 + 2 * q2 * h2) / (q1 + 2 * q2) + (q1 * h1 + q2 * h2) / (P0 - q1 - q2))) / r := by
  subst eq2 eq1
  have hder : HasDerivAt (fun u ↦ log (A * exp ((-h1) * u / r) + 2 * (B * exp ((-h2) * u / r))) - log (P0 - A * exp ((-h1) * u / r) - B * exp ((-h2) * u / r))) _ u :=
    ((((((hasDerivAt_id' _).const_mul (-h1)).div_const r).exp.const_mul A).fun_add (((((hasDerivAt_id' _).const_mul (-h2)).div_const r).exp.const_mul B).const_mul 2)).log (by positivity)).fun_sub (((((((hasDerivAt_id' _).const_mul (-h1)).div_const r).exp.const_mul A).const_sub P0).fun_sub ((((hasDerivAt_id' _).const_mul (-h2)).div_const r).exp.const_mul B)).log (by positivity))
  rw [hder.deriv]
  ring

end TemperatureDependenceOfAMetalChloride
